import Mathlib

/-!
# Recovering the parameters of a two-electron ion from its r₁₂ matrix elements

A two-electron ion with nuclear charge Zs and nonrelativistic Hamiltonian H (atomic units) is described by Ψ = Φ+cQr₁₂Φ, with c>0. Φ is the 1s² product with orbital exponent z, Q projects both electrons off the 1s orbital, and ⟨…⟩ averages over Φ.

The data are the reference energy Es = ⟨H⟩ = −ks², the energy shift cs = ⟨Φ|H|Ψ⟩−Es (not the amplitude c) with magnitude Ds, the norm excess ws = ⟨Ψ|Ψ⟩−1 and the Coulomb integral Js = ⟨1/r₁₂⟩.

Taken as given are cs = −vs·c, ws = xs·c²/z², Js = 5z/8 and Es = z²−2·Zs·z+Js, where vs = −⟨r₁₂Q(1/r₁₂)⟩ and xs = z²⟨r₁₂Qr₁₂⟩.

W and U are the potentials of the orbital density ρ for the kernels 1/r₁₂ and r₁₂. The chain integral T = ∫ρUW d³r equals (303/128+vs)/2. The symbols r and s are electron radii; t is z times a radius.
-/

open Real

namespace RecoveringTheParametersOfATwo

/-- The expression ((r+s)³ − (r−s)³)/(6rs), which is the angular average of the interelectronic distance when r is the larger radius, equals r + s²/(3r). -/
theorem angular_average_of_distance_simplifies (r s : ℝ) (hr : 0 < r) (hs : 0 < s) :
    ((r + s) ^ 3 - (r - s) ^ 3) / (6 * r * s) = r + s ^ 2 / (3 * r) := by
  field_simp
  ring

/-- The contributions to W/z from the 1s density inside and outside the scaled radius t add up to (1 − e^(−2t)(1 + t))/t. -/
theorem coulomb_potential_from_partial_moments (t : ℝ) (ht : 0 < t) :
    (1 - exp ((-2) * t) * (1 + 2 * t + 2 * t ^ 2)) / t + exp ((-2) * t) * (1 + 2 * t) = (1 - exp ((-2) * t) * (1 + t)) / t := by
  field_simp
  ring

/-- The four partial-moment terms of the 1s density that make up z·U add up to (1 + t² − e^(−2t)(1 + t/2))/t. -/
theorem r12_potential_from_partial_moments (t : ℝ) (ht : 0 < t) :
    t * (1 - exp ((-2) * t) * (1 + 2 * t + 2 * t ^ 2)) + (3 - exp ((-2) * t) * (3 + 6 * t + 6 * t ^ 2 + 4 * t ^ 3 + 2 * t ^ 4)) / (3 * t) + exp ((-2) * t) * (3 / 2 + 3 * t + 3 * t ^ 2 + 2 * t ^ 3) + t ^ 2 * exp ((-2) * t) * (1 + 2 * t) / 3 = (1 + t ^ 2 - exp ((-2) * t) * (1 + t / 2)) / t := by
  field_simp
  ring

/-- At fixed norm excess, the logarithm of the recovered exponent z = (Ds/vs)·√(xs/ws) has derivative 1/Ds with respect to the magnitude Ds of the energy shift. -/
theorem deriv_log_exponent_wrt_shift_magnitude (Ds ws vs xs : ℝ) (hDs : 0 < Ds) (hws : 0 < ws) (hvs : 0 < vs) (hxs : 0 < xs) :
    deriv (fun Ds ↦ log (Ds / vs * √(xs / ws))) Ds = 1 / Ds := by
  have hder : HasDerivAt (fun Ds ↦ log (Ds / vs * √(xs / ws))) _ Ds :=
    (((hasDerivAt_id' _).div_const vs).mul_const (√(xs / ws))).log (by positivity)
  rw [hder.deriv]
  field_simp

/-- At fixed exponent z, the recovered nuclear charge z/2 + 5/16 − Es/(2z) has derivative −1/(2z) with respect to the reference energy Es. -/
theorem deriv_charge_wrt_reference_energy (z Es : ℝ) (hz : 0 < z) :
    deriv (fun Es ↦ z / 2 + 5 / 16 - Es / (2 * z)) Es = (-1) / (2 * z) := by
  have hder : HasDerivAt (fun Es ↦ z / 2 + 5 / 16 - Es / (2 * z)) _ Es :=
    ((hasDerivAt_id' _).div_const (2 * z)).const_sub (z / 2 + 5 / 16)
  rw [hder.deriv]
  ring

/-- With the reference energy written as −ks², the recovered nuclear charge equals 5/16 + ks + (z − ks)²/(2z). -/
theorem recovered_charge_completed_square (z ks : ℝ) (hz : 0 < z) (hks : 0 < ks) :
    z / 2 + 5 / 16 + ks ^ 2 / (2 * z) = 5 / 16 + ks + (z - ks) ^ 2 / (2 * z) := by
  field_simp
  ring

/-- The reference energy z² − 2·Zs·z + 5z/8 equals −(Zs − 5/16)² plus the square of the deviation of the exponent z from Zs − 5/16. -/
theorem reference_energy_completed_square (z Zs : ℝ) (hz : 0 < z) (hZs : 0 < Zs) :
    z ^ 2 - 2 * Zs * z + 5 * z / 8 = (-(Zs - 5 / 16) ^ 2) + (z - (Zs - 5 / 16)) ^ 2 := by
  ring

/-- The chain integral drawn from the data is (303/128 − V)/2, with V = (5·cs/(8·Js))·√(xs/ws). At fixed Js and ws, its derivative with respect to the energy shift cs is −(5/(16·Js))·√(xs/ws). -/
theorem deriv_chain_integral_wrt_energy_shift (ws Js xs cs : ℝ) (hws : 0 < ws) (hJs : 0 < Js) (hxs : 0 < xs) :
    deriv (fun cs ↦ (303 / 128 - 5 * cs / (8 * Js) * √(xs / ws)) / 2) cs = (-(5 / (8 * Js) * √(xs / ws))) / 2 := by
  have hder : HasDerivAt (fun cs ↦ (303 / 128 - 5 * cs / (8 * Js) * √(xs / ws)) / 2) _ cs :=
    (((((hasDerivAt_id' _).const_mul 5).div_const (8 * Js)).mul_const (√(xs / ws))).const_sub (303 / 128)).div_const 2
  rw [hder.deriv]
  ring

/-- At fixed cs and ws, the chain integral drawn from the data has derivative V/(2·Js) with respect to the Coulomb integral Js, where V = (5·cs/(8·Js))·√(xs/ws). -/
theorem deriv_chain_integral_wrt_coulomb_integral (ws Js xs cs : ℝ) (hws : 0 < ws) (hJs : 0 < Js) (hxs : 0 < xs) :
    deriv (fun Js ↦ (303 / 128 - 5 * cs / (8 * Js) * √(xs / ws)) / 2) Js = 5 * cs / (8 * Js) * √(xs / ws) / (2 * Js) := by
  have hder : HasDerivAt (fun Js ↦ (303 / 128 - 5 * cs / (8 * Js) * √(xs / ws)) / 2) _ Js :=
    ((((hasDerivAt_const _ (5 * cs)).fun_div ((hasDerivAt_id' _).const_mul 8) (by positivity)).mul_const (√(xs / ws))).const_sub (303 / 128)).div_const 2
  rw [hder.deriv]
  ring

/-- At fixed cs and Js, the chain integral drawn from the data has derivative V/(4·ws) with respect to the norm excess ws, where V = (5·cs/(8·Js))·√(xs/ws). -/
theorem deriv_chain_integral_wrt_norm_excess (ws Js xs cs : ℝ) (hws : 0 < ws) (hJs : 0 < Js) (hxs : 0 < xs) :
    deriv (fun ws ↦ (303 / 128 - 5 * cs / (8 * Js) * √(xs / ws)) / 2) ws = 5 * cs / (8 * Js) * √(xs / ws) / (4 * ws) := by
  have hder : HasDerivAt (fun ws ↦ (303 / 128 - 5 * cs / (8 * Js) * √(xs / ws)) / 2) _ ws :=
    (((((hasDerivAt_const _ xs).fun_div (hasDerivAt_id' _) (by positivity)).sqrt (by positivity)).const_mul (5 * cs / (8 * Js))).const_sub (303 / 128)).div_const 2
  rw [hder.deriv]
  grind

end RecoveringTheParametersOfATwo
